import Mathlib

/-!
# Local thickness ratio and surface shift in galvanic displacement

A metal M dissolves from a face, and its electrons reduce ions of a second metal N, which deposits on the same face. The dissolved amount of M, spread as a uniform pore-free slab over the whole face, has the thickness hM. The deposited N, spread in the same way, has the thickness r·hM, so r is the ratio of the two dense thicknesses.

Two model geometries are considered. In the first, M dissolves uniformly on the area fraction th of the face, and N deposits uniformly on the remaining fraction 1 − th. In the second, the whole face recedes uniformly by hM and is covered by a uniform deposit that may contain voids; dz is the outward shift of the outer surface from the original surface, here taken as positive.
-/

open Real

namespace LocalThicknessRatioAndSurfaceShift

/-- When M dissolves only on the area fraction th and N deposits only on the rest, the local dense deposit thickness divided by the local depth of attack is r·th/(1 − th). -/
theorem local_deposit_to_attack_ratio (hM r th : ℝ) (hhM : 0 < hM) (hr : 0 < r) (hth : 0 < th) (hne : 1 - th ≠ 0) :
    r * hM / (1 - th) / (hM / th) = r * th / (1 - th) := by
  field_simp

/-- If the deposit has the void fraction 1 − r·hM/(hM + dz), its geometric thickness minus the recession depth hM equals the outward surface shift dz. -/
theorem surface_shift_from_void_fraction (hM r dz : ℝ) (hhM : 0 < hM) (hr : 0 < r) (hdz : 0 < dz)
    (hne : 1 - (1 - r * hM / (hM + dz)) ≠ 0) :
    r * hM / (1 - (1 - r * hM / (hM + dz))) - hM = dz := by
  field_simp
  ring

end LocalThicknessRatioAndSurfaceShift
